import Mathlib

/-!
# Occupancy of a charge trap in a pMOSFET as a function of the duty factor

A pMOSFET gate is driven by a rectangular wave of period T, under stress for the fraction D (duty factor) and in recovery otherwise. A trap is charged with probability p, its occupancy. By premise it only captures during stress, dp/dt = (1−p)/tc, and only emits during recovery, dp/dt = −p/te. Here tc and te are the capture and emission time constants, and r = te/tc. The scaled phase lengths are a = D·T/tc and b = (1−D)·T/te. In the periodic state the occupancy rises from pL to pH during stress and falls back during recovery. Its limit at high frequency and long time is pinf = D·te/(D·te+(1−D)·tc), called pr when written as D·r/(D·r+1−D). The occupancy pw = D·te/(D·te+tc) comes from a wrong averaging that lets emission act throughout the period.
-/

open Real

namespace OccupancyOfAChargeTrapIn

/-- The wrong occupancy pw balances capture weighted by D against emission weighted by 1: D·(1−pw)/tc = pw/te. -/
theorem wrong_occupancy_balances_full_period_emission (tc te D pw : ℝ) (htc : 0 < tc) (hte : 0 < te) (hD : 0 < D)
    (epw : pw = D * te / (D * te + tc)) :
    D * (1 - pw) / tc = pw / te := by
  subst epw
  field_simp
  ring

/-- The limiting occupancy pinf balances capture weighted by D against emission weighted by 1−D. -/
theorem limit_occupancy_balances_capture_and_emission (tc te D pinf : ℝ) (htc : 0 < tc) (hte : 0 < te) (hD : 0 < D)
    (hne : D * te + (1 - D) * tc ≠ 0) (epinf : pinf = D * te / (D * te + (1 - D) * tc)) :
    D * (1 - pinf) / tc = (1 - D) * pinf / te := by
  subst epinf
  field_simp
  ring

/-- For D ≠ 1, the odds pinf/(1−pinf) of being charged equal the odds D/(1−D) of being under stress, multiplied by te/tc. -/
theorem charged_odds_eq_stress_odds_mul_time_constant_ratio (tc te D pinf : ℝ) (htc : 0 < tc) (hte : 0 < te) (hD : 0 < D)
    (hne : D * te + (1 - D) * tc ≠ 0) (hne1 : 1 - pinf ≠ 0) (hne2 : 1 - D ≠ 0)
    (epinf : pinf = D * te / (D * te + (1 - D) * tc)) :
    pinf / (1 - pinf) = D / (1 - D) * te / tc := by
  subst epinf
  field_simp
  ring

/-- The levels of the periodic state, pL = (exp(a)−1)/(exp(a+b)−1) and pH = (1−exp(−a))/(1−exp(−(a+b))), satisfy pH = exp(b)·pL. -/
theorem upper_level_eq_exp_mul_lower_level (a b pH pL : ℝ) (ha : 0 < a) (hb : 0 < b) (hne : 1 - exp (-(a + b)) ≠ 0)
    (hne1 : exp (a + b) - 1 ≠ 0) (epH : pH = (1 - exp (-a)) / (1 - exp (-(a + b))))
    (epL : pL = (exp a - 1) / (exp (a + b) - 1)) :
    exp b * pL = pH := by
  subst epL epH
  simp only [Real.exp_add, Real.exp_sub, Real.exp_neg]
  field_simp

/-- The ripple pH − pL of the periodic state equals pH·(1−exp(−b)). -/
theorem ripple_in_terms_of_upper_level (a b pH pL : ℝ) (ha : 0 < a) (hb : 0 < b) (hne : 1 - exp (-(a + b)) ≠ 0)
    (hne1 : exp (a + b) - 1 ≠ 0) (epH : pH = (1 - exp (-a)) / (1 - exp (-(a + b))))
    (epL : pL = (exp a - 1) / (exp (a + b) - 1)) :
    pH - pL = pH * (1 - exp (-b)) := by
  subst epL epH
  simp only [Real.exp_add, Real.exp_sub, Real.exp_neg]
  field_simp

/-- With a = D·T/tc and b = (1−D)·T/te, the ratio a/(a+b) equals pinf, whatever the period T. -/
theorem scaled_stress_share_eq_limit_occupancy (T tc te D pinf : ℝ) (hT : 0 < T) (htc : 0 < tc) (hte : 0 < te) (hD : 0 < D)
    (hne : D * te + (1 - D) * tc ≠ 0) (hne1 : D * T / tc + (1 - D) * T / te ≠ 0)
    (epinf : pinf = D * te / (D * te + (1 - D) * tc)) :
    D * T / tc / (D * T / tc + (1 - D) * T / te) = pinf := by
  subst epinf
  field_simp

/-- The limiting occupancy pr and the same expression with D replaced by 1−D and r by 1/r add up to 1. -/
theorem occupancies_of_exchanged_phases_sum_to_one (r D pr : ℝ) (hr : 0 < r) (hD : 0 < D) (hne : D * r + 1 - D ≠ 0)
    (hne1 : (1 - D) / r + D ≠ 0) (epr : pr = D * r / (D * r + 1 - D)) :
    pr + (1 - D) / r / ((1 - D) / r + D) = 1 := by
  subst epr
  grind

/-- At fixed r, the derivative of a trap's limiting occupancy with respect to D is r/(D·r+1−D)². -/
theorem occupancy_slope_in_duty_factor (r D : ℝ) (hr : 0 < r) (hD : 0 < D) (hne : D * r + 1 - D ≠ 0)
    (hne1 : (D * r + 1 - D) ^ 2 ≠ 0) :
    deriv (fun D ↦ D * r / (D * r + 1 - D)) D = r / (D * r + 1 - D) ^ 2 := by
  have hder : HasDerivAt (fun D ↦ D * r / (D * r + 1 - D)) _ D :=
    ((hasDerivAt_id' _).mul_const r).fun_div ((((hasDerivAt_id' _).mul_const r).add_const 1).fun_sub (hasDerivAt_id' _)) hne
  rw [hder.deriv]
  ring

/-- For positive D ≠ 1, the derivative of a trap's limiting occupancy with respect to D equals pr·(1−pr)/(D·(1−D)). -/
theorem occupancy_slope_in_terms_of_occupancy (r D pr : ℝ) (hr : 0 < r) (hD : 0 < D) (hne : D * r + 1 - D ≠ 0) (hne1 : D * (1 - D) ≠ 0)
    (epr : pr = D * r / (D * r + 1 - D)) :
    deriv (fun D ↦ D * r / (D * r + 1 - D)) D = pr * (1 - pr) / (D * (1 - D)) := by
  subst epr
  have hder : HasDerivAt (fun D ↦ D * r / (D * r + 1 - D)) _ D :=
    ((hasDerivAt_id' _).mul_const r).fun_div ((((hasDerivAt_id' _).mul_const r).add_const 1).fun_sub (hasDerivAt_id' _)) hne
  rw [hder.deriv]
  grind

/-- At D = 0, the derivative of a trap's limiting occupancy with respect to D is r. -/
theorem occupancy_slope_at_zero_duty_factor (r : ℝ) (hr : 0 < r) (hne : 0 * r + 1 - 0 ≠ 0) :
    deriv (fun D ↦ D * r / (D * r + 1 - D)) 0 = r := by
  have hder : HasDerivAt (fun D ↦ D * r / (D * r + 1 - D)) _ 0 :=
    ((hasDerivAt_id' _).mul_const r).fun_div ((((hasDerivAt_id' _).mul_const r).add_const 1).fun_sub (hasDerivAt_id' _)) (by positivity)
  rw [hder.deriv]
  ring

/-- At D = 1, the derivative of a trap's limiting occupancy with respect to D is 1/r. -/
theorem occupancy_slope_at_constant_stress (r : ℝ) (hr : 0 < r) (hne : 1 * r + 1 - 1 ≠ 0) :
    deriv (fun D ↦ D * r / (D * r + 1 - D)) 1 = 1 / r := by
  have hder : HasDerivAt (fun D ↦ D * r / (D * r + 1 - D)) _ 1 :=
    ((hasDerivAt_id' _).mul_const r).fun_div ((((hasDerivAt_id' _).mul_const r).add_const 1).fun_sub (hasDerivAt_id' _)) (by positivity)
  rw [hder.deriv]
  grind

/-- The limiting occupancy at duty factor D/(1+D) equals D·r/(D·r+1), which is the wrong occupancy at duty factor D. -/
theorem wrong_occupancy_eq_occupancy_at_reduced_duty_factor (r D : ℝ) (hr : 0 < r) (hD : 0 < D) (hne : D / (1 + D) * r + 1 - D / (1 + D) ≠ 0) :
    D / (1 + D) * r / (D / (1 + D) * r + 1 - D / (1 + D)) = D * r / (D * r + 1) := by
  grind

end OccupancyOfAChargeTrapIn
